import Mathlib

/-!
# Polisher–cleaner interaction and routing bias in a wafer yield comparison

Each wafer passes through polisher A₁ or A₂, then cleaner B₁ or B₂; routing is independent of other influences on yield. y11, y12, y21, y22 are the routes' mean yields (polisher index first). u1=P(A₁|B₁), u2=P(A₁|B₂), v=P(B₁), sq=P(A₁). The raw difference sD is the mean yield of B₁ wafers minus that of B₂ wafers. Effects are yield differences, tool 1 minus tool 2: sa1, sa2 between polishers at B₁, B₂; sb1, sb2 between cleaners after A₁, A₂. sbav averages sb1, sb2 with weights sq, 1−sq. The interaction is sc=y11−y12−y21+y22. Additive yields have baseline m0 (route A₂B₂), polisher effect ea and cleaner effect eb.

In the Poisson model, the polishers leave on average l1, l2 killer particles per die, both scaled by t. Particles survive the cleaners with probabilities r1, r2. With particle-free yield yb, route AᵢBⱼ yields yb·exp(−t·lᵢ·rⱼ).
-/

open Real

namespace PolisherCleanerInteractionAndRoutingBias

/-- The raw yield difference between the cleaners equals the cleaner effect after A₂, plus u1 times the polisher effect at B₁, minus u2 times the polisher effect at B₂. -/
theorem raw_difference_in_terms_of_tool_effects (y11 y12 y21 y22 u1 u2 sD sa1 sa2 sb2 : ℝ) (hy11 : 0 < y11) (hy12 : 0 < y12)
    (hy21 : 0 < y21) (hy22 : 0 < y22) (hu1 : 0 < u1) (hu2 : 0 < u2)
    (esD : sD = u1 * y11 + (1 - u1) * y21 - u2 * y12 - (1 - u2) * y22)
    (esa1 : sa1 = y11 - y21) (esa2 : sa2 = y12 - y22) (esb2 : sb2 = y21 - y22) :
    sD = sb2 + u1 * sa1 - u2 * sa2 := by
  subst esb2 esa2 esa1 esD
  ring

/-- The polisher effect at B₁ minus the polisher effect at B₂ equals the interaction. -/
theorem polisher_effects_differ_by_interaction (y11 y12 y21 y22 sa1 sa2 sc : ℝ) (hy11 : 0 < y11) (hy12 : 0 < y12) (hy21 : 0 < y21)
    (hy22 : 0 < y22) (esa1 : sa1 = y11 - y21) (esa2 : sa2 = y12 - y22)
    (esc : sc = y11 - y12 - y21 + y22) :
    sa1 - sa2 = sc := by
  subst esc esa2 esa1
  ring

/-- The cleaner effect after A₁ minus the cleaner effect after A₂ equals the interaction. -/
theorem cleaner_effects_differ_by_interaction (y11 y12 y21 y22 sb1 sb2 sc : ℝ) (hy11 : 0 < y11) (hy12 : 0 < y12) (hy21 : 0 < y21)
    (hy22 : 0 < y22) (esb1 : sb1 = y11 - y12) (esb2 : sb2 = y21 - y22)
    (esc : sc = y11 - y12 - y21 + y22) :
    sb1 - sb2 = sc := by
  subst esc esb2 esb1
  ring

/-- If yield is additive in the tools, the raw difference between the cleaners equals the cleaner effect plus the polisher effect times the routing link u1 − u2. -/
theorem raw_difference_for_additive_yields (u1 u2 m0 ea eb : ℝ) (hu1 : 0 < u1) (hu2 : 0 < u2) :
    u1 * (m0 + ea + eb) + (1 - u1) * (m0 + eb) - u2 * (m0 + ea) - (1 - u2) * m0 = eb + ea * (u1 - u2) := by
  ring

/-- The load-weighted cleaner effect equals the cleaner effect after A₂ plus the interaction times the share of wafers polished on A₁. -/
theorem average_cleaner_effect_in_terms_of_interaction (y11 y12 y21 y22 u1 u2 v sb2 sb1 sq sbav sc : ℝ) (hy11 : 0 < y11) (hy12 : 0 < y12)
    (hy21 : 0 < y21) (hy22 : 0 < y22) (hu1 : 0 < u1) (hu2 : 0 < u2) (hv : 0 < v)
    (esb2 : sb2 = y21 - y22) (esb1 : sb1 = y11 - y12) (esq : sq = v * u1 + (1 - v) * u2)
    (esbav : sbav = sq * sb1 + (1 - sq) * sb2) (esc : sc = y11 - y12 - y21 + y22) :
    sbav = sb2 + sq * sc := by
  subst esc esbav esq esb1 esb2
  ring

/-- With the polisher shares held at sq and 1 − sq, the mean yield when every wafer is cleaned in B₁ minus that when every wafer is cleaned in B₂ equals the load-weighted cleaner effect. -/
theorem average_cleaner_effect_is_gain_at_fixed_polisher_mix (y11 y12 y21 y22 u1 u2 v sb1 sb2 sq sbav : ℝ) (hy11 : 0 < y11) (hy12 : 0 < y12)
    (hy21 : 0 < y21) (hy22 : 0 < y22) (hu1 : 0 < u1) (hu2 : 0 < u2) (hv : 0 < v)
    (esb1 : sb1 = y11 - y12) (esb2 : sb2 = y21 - y22) (esq : sq = v * u1 + (1 - v) * u2)
    (esbav : sbav = sq * sb1 + (1 - sq) * sb2) :
    sq * y11 + (1 - sq) * y21 - (sq * y12 + (1 - sq) * y22) = sbav := by
  subst esbav esq esb2 esb1
  ring

/-- The share of A₁ wafers among those cleaned in B₁, minus their overall share, equals 1 − v times the routing link u1 − u2. -/
theorem polisher_share_offset_at_first_cleaner (u1 u2 v sq : ℝ) (hu1 : 0 < u1) (hu2 : 0 < u2) (hv : 0 < v)
    (esq : sq = v * u1 + (1 - v) * u2) :
    u1 - sq = (1 - v) * (u1 - u2) := by
  subst esq
  ring

/-- The overall share of A₁ wafers, minus their share among those cleaned in B₂, equals v times the routing link u1 − u2. -/
theorem polisher_share_offset_at_second_cleaner (u1 u2 v sq : ℝ) (hu1 : 0 < u1) (hu2 : 0 < u2) (hv : 0 < v)
    (esq : sq = v * u1 + (1 - v) * u2) :
    sq - u2 = v * (u1 - u2) := by
  subst esq
  ring

/-- The raw difference minus the load-weighted cleaner effect equals the routing link u1 − u2 times (1 − v)·sa1 + v·sa2, in which the polisher effect at each cleaner is weighted by the other cleaner's share of wafers. -/
theorem routing_bias_of_raw_difference (y11 y12 y21 y22 u1 u2 v sD sa1 sa2 sb1 sb2 sq sbav : ℝ) (hy11 : 0 < y11)
    (hy12 : 0 < y12) (hy21 : 0 < y21) (hy22 : 0 < y22) (hu1 : 0 < u1) (hu2 : 0 < u2)
    (hv : 0 < v) (esD : sD = u1 * y11 + (1 - u1) * y21 - u2 * y12 - (1 - u2) * y22)
    (esa1 : sa1 = y11 - y21) (esa2 : sa2 = y12 - y22) (esb1 : sb1 = y11 - y12)
    (esb2 : sb2 = y21 - y22) (esq : sq = v * u1 + (1 - v) * u2)
    (esbav : sbav = sq * sb1 + (1 - sq) * sb2) :
    sD - sbav = ((1 - v) * sa1 + v * sa2) * (u1 - u2) := by
  subst esbav esq esb2 esb1 esa2 esa1 esD
  ring

/-- The raw difference equals the equally weighted mean cleaner effect, plus the routing link u1 − u2 times the equally weighted mean polisher effect, plus the interaction times (u1 + u2 − 1)/2. -/
theorem raw_difference_with_equal_weights (y11 y12 y21 y22 u1 u2 sD sa1 sa2 sb1 sb2 sc : ℝ) (hy11 : 0 < y11) (hy12 : 0 < y12)
    (hy21 : 0 < y21) (hy22 : 0 < y22) (hu1 : 0 < u1) (hu2 : 0 < u2)
    (esD : sD = u1 * y11 + (1 - u1) * y21 - u2 * y12 - (1 - u2) * y22)
    (esa1 : sa1 = y11 - y21) (esa2 : sa2 = y12 - y22) (esb1 : sb1 = y11 - y12)
    (esb2 : sb2 = y21 - y22) (esc : sc = y11 - y12 - y21 + y22) :
    sD = (sb1 + sb2) / 2 + (u1 - u2) * (sa1 + sa2) / 2 + sc * (u1 + u2 - 1) / 2 := by
  subst esc esb2 esb1 esa2 esa1 esD
  ring

/-- In the Poisson model, the derivative of the polisher effect at B₁ with respect to the particle load scale t, at t = 0, is −yb·(l1 − l2)·r1. -/
theorem first_order_polisher_effect_at_first_cleaner (l1 l2 yb r1 : ℝ) (hl1 : 0 < l1) (hl2 : 0 < l2) (hyb : 0 < yb) (hr1 : 0 < r1) :
    deriv (fun t ↦ yb * (exp ((-t) * l1 * r1) - exp ((-t) * l2 * r1))) 0 = (-yb) * (l1 - l2) * r1 := by
  have hder : HasDerivAt (fun t ↦ yb * (exp ((-t) * l1 * r1) - exp ((-t) * l2 * r1))) _ 0 :=
    ((((hasDerivAt_id' _).fun_neg.mul_const l1).mul_const r1).exp.fun_sub (((hasDerivAt_id' _).fun_neg.mul_const l2).mul_const r1).exp).const_mul yb
  rw [hder.deriv]
  simp
  ring

/-- In the Poisson model, the derivative of the polisher effect at B₂ with respect to the particle load scale t, at t = 0, is −yb·(l1 − l2)·r2. -/
theorem first_order_polisher_effect_at_second_cleaner (l1 l2 yb r2 : ℝ) (hl1 : 0 < l1) (hl2 : 0 < l2) (hyb : 0 < yb) (hr2 : 0 < r2) :
    deriv (fun t ↦ yb * (exp ((-t) * l1 * r2) - exp ((-t) * l2 * r2))) 0 = (-yb) * (l1 - l2) * r2 := by
  have hder : HasDerivAt (fun t ↦ yb * (exp ((-t) * l1 * r2) - exp ((-t) * l2 * r2))) _ 0 :=
    ((((hasDerivAt_id' _).fun_neg.mul_const l1).mul_const r2).exp.fun_sub (((hasDerivAt_id' _).fun_neg.mul_const l2).mul_const r2).exp).const_mul yb
  rw [hder.deriv]
  simp
  ring

end PolisherCleanerInteractionAndRoutingBias
